import Mathlib

/-!
# Porosity of a film from the X-ray scattering invariant and the critical angle

X-rays scatter weakly from a flat, statistically homogeneous porous film in vacuum. Its scattering length density ρ is real and vanishes in the pores, whose volume fraction is p. The normal wavevector components outside and inside are kz and kap. The critical wavevector transfer qs gives ⟨ρ⟩ = qs²/(16π). The invariant Qs = ∫q²Ī(q)dq, with Ī the direction-averaged diffuse cross section per film volume, equals 2π² times the variance of ρ. Uniform walls have ρ = rw; ph is the porosity inferred from Qs and qs.

In partly oxidised walls, oxide occupies a volume fraction f and has e times the core's ρ. Taking the core's ρ as unit, m1 = ⟨ρ⟩ and m2 = ⟨ρ²⟩ are film averages, s2 is the variance of ρ within the walls over its squared mean there, and papp is the apparent porosity assuming uniform walls.
-/

open Real

namespace PorosityOfAFilmFromThe

/-- For real, positive kz and kap, the reflected amplitude A = (kz − kap)/(kz + kap) satisfies kz(1 − A) = kap(1 + A). This is continuity of the wave's normal derivative at the surface, with transmitted amplitude 1 + A. -/
theorem reflection_amplitude_satisfies_derivative_matching (kz kap : ℝ) (hkz : 0 < kz) (hkap : 0 < kap) :
    kz * (1 - (kz - kap) / (kz + kap)) = kap * (1 + (kz - kap) / (kz + kap)) := by
  field_simp
  ring

/-- For empty pores and uniform walls, the variance of the scattering length density about its mean (1 − p)·rw is p(1 − p)·rw². -/
theorem two_phase_density_variance (rw p : ℝ) (hrw : 0 < rw) (hp : 0 < p) :
    p * (0 - (1 - p) * rw) ^ 2 + (1 - p) * (rw - (1 - p) * rw) ^ 2 = p * (1 - p) * rw ^ 2 := by
  ring

/-- For empty pores and uniform walls, the variance of the scattering length density divided by its squared mean is p/(1 − p), independent of the wall density rw. -/
theorem relative_variance_eq_pore_to_wall_volume_ratio (rw p : ℝ) (hrw : 0 < rw) (hp : 0 < p) (hne : ((1 - p) * rw) ^ 2 ≠ 0) (hne1 : 1 - p ≠ 0) :
    (p * (0 - (1 - p) * rw) ^ 2 + (1 - p) * (rw - (1 - p) * rw) ^ 2) / ((1 - p) * rw) ^ 2 = p / (1 - p) := by
  field_simp
  ring

/-- For the inferred porosity ph = X/(1 + X) with X = 128·Qs/qs⁴, qs times the derivative of ph with respect to qs at fixed Qs equals −4·ph·(1 − ph). -/
theorem porosity_sensitivity_to_critical_wavevector (Qs qs ph : ℝ) (hQs : 0 < Qs) (hqs : 0 < qs)
    (eph : ph = 128 * Qs / qs ^ 4 / (1 + 128 * Qs / qs ^ 4)) :
    qs * deriv (fun qs ↦ 128 * Qs / qs ^ 4 / (1 + 128 * Qs / qs ^ 4)) qs = (-4) * ph * (1 - ph) := by
  subst eph
  have hder : HasDerivAt (fun qs ↦ 128 * Qs / qs ^ 4 / (1 + 128 * Qs / qs ^ 4)) _ qs :=
    ((hasDerivAt_const _ (128 * Qs)).fun_div ((hasDerivAt_id' _).fun_pow 4) (by positivity)).fun_div (((hasDerivAt_const _ (128 * Qs)).fun_div ((hasDerivAt_id' _).fun_pow 4) (by positivity)).const_add 1) (by positivity)
  rw [hder.deriv]
  field_simp
  ring

/-- For empty pores and walls of core and oxide, the mean square of the scattering length density divided by its squared mean is m2/m1² = (1 + s2)/(1 − p), where s2 = f(1 − f)(1 − e)²/(1 − f + f·e)². -/
theorem moment_ratio_for_partly_oxidised_walls (e p f m1 m2 s2 : ℝ) (he : 0 < e) (hp : 0 < p) (hf : 0 < f)
    (hne : (1 - f + f * e) ^ 2 ≠ 0) (hne1 : m1 ^ 2 ≠ 0) (hne2 : 1 - p ≠ 0)
    (em1 : m1 = (1 - p) * (1 - f + f * e)) (em2 : m2 = (1 - p) * (1 - f + f * e ^ 2))
    (es2 : s2 = f * (1 - f) * (1 - e) ^ 2 / (1 - f + f * e) ^ 2) :
    m2 / m1 ^ 2 = (1 + s2) / (1 - p) := by
  subst es2 em2 em1
  grind

/-- For empty pores and walls of core and oxide, the true porosity is p = papp − s2·(1 − papp), where papp = 1 − m1²/m2 is the apparent porosity. -/
theorem true_porosity_from_apparent_porosity (e p f m1 m2 papp s2 : ℝ) (he : 0 < e) (hp : 0 < p) (hf : 0 < f) (hne : m2 ≠ 0)
    (hne1 : (1 - f + f * e) ^ 2 ≠ 0) (em1 : m1 = (1 - p) * (1 - f + f * e))
    (em2 : m2 = (1 - p) * (1 - f + f * e ^ 2)) (epapp : papp = 1 - m1 ^ 2 / m2)
    (es2 : s2 = f * (1 - f) * (1 - e) ^ 2 / (1 - f + f * e) ^ 2) :
    papp - s2 * (1 - papp) = p := by
  subst es2 epapp em2 em1
  grind

end PorosityOfAFilmFromThe
